import Mathlib

/-!
# Filling and Emptying of a Single Oxide Trap

An oxide layer of uniform permittivity lies between two wide, plane, parallel electrodes at constant potentials. A trap in it holds at most one electron, is filled only from the cathode and is emptied only to the anode. The hops are instantaneous, and the waiting times before them are independent and exponentially distributed.

The mean waiting time is a for capture by the empty trap and b for emission from the filled trap. The time is t, and p is the probability that the trap is filled at time t, with the value p0 at time zero. For a trap that is empty at time zero, this probability is called pe. The distance of the trap from the cathode, divided by the oxide thickness, is w. A capture drives w elementary charges through the external circuit, and an emission drives 1 − w.
-/

open Real

namespace FillingAndEmptyingOfASingle

/-- The time derivative of the exponentially relaxing filling probability equals the capture rate (1 − p)/a minus the emission rate p/b. -/
theorem filling_probability_satisfies_rate_equation (a b t p0 p : ℝ) (ha : 0 < a) (hb : 0 < b) (ht : 0 < t) (hp0 : 0 < p0)
    (ep : p = b / (a + b) + (p0 - b / (a + b)) * exp ((-t) * (1 / a + 1 / b))) :
    deriv (fun t ↦ b / (a + b) + (p0 - b / (a + b)) * exp ((-t) * (1 / a + 1 / b))) t = (1 - p) / a - p / b := by
  subst ep
  have hder : HasDerivAt (fun t ↦ b / (a + b) + (p0 - b / (a + b)) * exp ((-t) * (1 / a + 1 / b))) _ t :=
    (((hasDerivAt_id' _).fun_neg.mul_const (1 / a + 1 / b)).exp.const_mul (p0 - b / (a + b))).const_add (b / (a + b))
  rw [hder.deriv]
  field_simp
  ring

/-- At time zero, the expression for the filling probability takes the initial value p0. -/
theorem filling_probability_at_time_zero (a b p0 : ℝ) (ha : 0 < a) (hb : 0 < b) (hp0 : 0 < p0) :
    b / (a + b) + (p0 - b / (a + b)) * exp ((-0) * (1 / a + 1 / b)) = p0 := by
  norm_num

/-- For a trap that is empty at time zero, the capture and emission rates, weighted with the circuit charges w and 1 − w, add up to the constant 1/(a + b) plus a term proportional to exp(−t(1/a + 1/b)). This sum is the mean circuit current in elementary charges per unit time. -/
theorem mean_circuit_current_of_initially_empty_trap (a b t w pe : ℝ) (ha : 0 < a) (hb : 0 < b) (ht : 0 < t) (hw : 0 < w)
    (epe : pe = b / (a + b) + (0 - b / (a + b)) * exp ((-t) * (1 / a + 1 / b))) :
    w * (1 - pe) / a + (1 - w) * pe / b = (1 + (w * b / a - (1 - w)) * exp ((-t) * (1 / a + 1 / b))) / (a + b) := by
  subst epe
  field_simp
  ring

end FillingAndEmptyingOfASingle
